import Mathlib

/-!
# Occupancy and admittance loss of a single interface trap level

Independent, nondegenerate traps at an oxide–semiconductor interface exchange electrons with the conduction band by thermal capture and emission only. The surface electron density n₀ obeys Boltzmann statistics; a signal of angular frequency ω is treated to first order.

Here cn is the capture rate (capture coefficient times n₀) and en the emission rate. The depths of the trap level and Fermi level below the band edge, divided by the thermal energy kT, are d and dF. The prefactor r is cross-section × thermal velocity × effective density of states. The reduced rates are x = cn/ω and y = en/ω.

With steady occupancy f₀ = cn/(cn + en) and relaxation time τ = 1/(cn + en), the loss factor is L = f₀(1 − f₀)ωτ/(1 + ω²τ²). The conductance per area divided by ω is q²NₜL/kT, for elementary charge q and Nₜ traps per area.
-/

open Real

namespace OccupancyAndAdmittanceLossOfA

/-- For positive rates, the occupancy f₀ = cn/(cn + en) makes capture into empty traps, cn(1 − f₀), equal to emission from filled traps, en·f₀. -/
theorem steady_occupancy_balances_capture_and_emission (cn en : ℝ) (hcn : 0 < cn) (hen : 0 < en) :
    cn * (1 - cn / (cn + en)) = en * (cn / (cn + en)) := by
  field_simp
  ring

/-- With capture rate r·exp(−dF) and emission rate r·exp(−d), where r > 0, the steady occupancy equals the Fermi function 1/(1 + exp(dF − d)). -/
theorem steady_occupancy_eq_fermi_function (r d dF : ℝ) (hr : 0 < r) :
    r * exp (-dF) / (r * exp (-dF) + r * exp (-d)) = 1 / (1 + exp (dF - d)) := by
  simp only [Real.exp_add, Real.exp_sub, Real.exp_neg]
  field_simp

/-- For positive x and y, the loss factor with f₀ = x/(x + y) and ωτ = 1/(x + y) equals xy/[(x + y)(1 + (x + y)²)]. -/
theorem loss_factor_in_reduced_rates (x y : ℝ) (hx : 0 < x) (hy : 0 < y) :
    x / (x + y) * (1 - x / (x + y)) * (1 / (x + y)) / (1 + 1 / (x + y) ^ 2) = x * y / ((x + y) * (1 + (x + y) ^ 2)) := by
  field_simp
  ring

/-- For positive x and y, the loss factor equals 1/8 times the product of 1 − ((x − y)/(x + y))² and 1 − (1 − x − y)²/(1 + (x + y)²). -/
theorem loss_factor_eq_one_eighth_times_two_factors (x y : ℝ) (hx : 0 < x) (hy : 0 < y) :
    x * y / ((x + y) * (1 + (x + y) ^ 2)) = 1 / 8 * (1 - ((x - y) / (x + y)) ^ 2) * (1 - (1 - x - y) ^ 2 / (1 + (x + y) ^ 2)) := by
  field_simp
  ring

/-- For positive x and y, the reduced emission rate y minus the loss factor equals y(y + (x + y)³)/[(x + y)(1 + (x + y)²)]. -/
theorem reduced_emission_rate_sub_loss_factor (x y : ℝ) (hx : 0 < x) (hy : 0 < y) :
    y - x * y / ((x + y) * (1 + (x + y) ^ 2)) = y * (y + (x + y) ^ 3) / ((x + y) * (1 + (x + y) ^ 2)) := by
  field_simp
  ring

/-- For positive x and y, 1/(4y) minus the loss factor equals [x + y + (x + y)(x − y)² + 4x²y]/[4y(x + y)(1 + (x + y)²)]. -/
theorem quarter_inverse_reduced_emission_rate_sub_loss_factor (x y : ℝ) (hx : 0 < x) (hy : 0 < y) :
    1 / (4 * y) - x * y / ((x + y) * (1 + (x + y) ^ 2)) = (x + y + (x + y) * (x - y) ^ 2 + 4 * x ^ 2 * y) / (4 * y * (x + y) * (1 + (x + y) ^ 2)) := by
  field_simp
  ring

/-- At fixed Fermi-level depth, the derivative of the occupancy f₀ = 1/(1 + exp(dF − d)) with respect to the reduced trap depth d is f₀(1 − f₀). -/
theorem deriv_fermi_occupancy_wrt_reduced_trap_depth (d dF : ℝ) :
    deriv (fun d ↦ 1 / (1 + exp (dF - d))) d = 1 / (1 + exp (dF - d)) * (1 - 1 / (1 + exp (dF - d))) := by
  have hder : HasDerivAt (fun d ↦ 1 / (1 + exp (dF - d))) _ d :=
    (hasDerivAt_const _ 1).fun_div (((hasDerivAt_id' _).const_sub dF).exp.const_add 1) (by positivity)
  rw [hder.deriv]
  field_simp
  ring

end OccupancyAndAdmittanceLossOfA
